import Mathlib

/-!
# Hydrogen coverage of a surface under a flux of hydrogen atoms

A surface with ns adsorption sites per unit area, each holding at most one hydrogen atom, receives fl hydrogen atoms per unit area and time. An arriving atom sticks to an empty site with probability s and abstracts the adsorbed atom from an occupied site with probability p. Each adsorbed atom is also lost thermally at the rate k. These three parameters do not depend on the coverage, which is the expected fraction of occupied sites.

The coverage is q at time zero, tht at time t and ths in the steady state; b is the relaxation rate. Without thermal loss the steady coverage would be the plateau value s/(s + p).

Where the temperature T varies, the thermal loss rate is nu · exp(−ea/T), with prefactor nu and ea the activation energy per atom divided by the Boltzmann constant. Here thT is the steady coverage at T, and s, p, nu and ea are independent of T.
-/

open Real

namespace HydrogenCoverageOfASurfaceUnder

/-- The coverage that relaxes exponentially from q to ths at the rate b satisfies the rate equation: its time derivative is the gain by sticking minus the losses by abstraction and heat. -/
theorem relaxing_coverage_satisfies_rate_equation (s p k fl ns t q b ths tht : ℝ) (hs : 0 < s) (hp : 0 < p) (hk : 0 < k) (hfl : 0 < fl)
    (hns : 0 < ns) (ht : 0 < t) (hq : 0 < q) (eb : b = (s + p) * fl / ns + k)
    (eths : ths = s / (s + p + k * ns / fl)) (etht : tht = ths + (q - ths) * exp ((-b) * t)) :
    deriv (fun t ↦ s / (s + p + k * ns / fl) + (q - s / (s + p + k * ns / fl)) * exp ((-((s + p) * fl / ns + k)) * t)) t = s * fl / ns * (1 - tht) - (p * fl / ns + k) * tht := by
  subst etht eths eb
  have hder : HasDerivAt (fun t ↦ s / (s + p + k * ns / fl) + (q - s / (s + p + k * ns / fl)) * exp ((-((s + p) * fl / ns + k)) * t)) _ t :=
    (((hasDerivAt_id' _).const_mul (-((s + p) * fl / ns + k))).exp.const_mul (q - s / (s + p + k * ns / fl))).const_add (s / (s + p + k * ns / fl))
  rw [hder.deriv]
  field_simp
  ring

/-- At time zero the exponentially relaxing coverage equals the initial coverage q. -/
theorem relaxing_coverage_at_time_zero (s p k fl ns q : ℝ) (hs : 0 < s) (hp : 0 < p) (hk : 0 < k) (hfl : 0 < fl) (hns : 0 < ns)
    (hq : 0 < q) :
    s / (s + p + k * ns / fl) + (q - s / (s + p + k * ns / fl)) * exp ((-((s + p) * fl / ns + k)) * 0) = q := by
  norm_num

/-- The logarithmic derivative of the steady coverage with respect to the logarithm of the flux equals the relative shortfall of the steady coverage from its plateau value. -/
theorem flux_exponent_eq_shortfall_from_plateau (s p k fl ns ths : ℝ) (hs : 0 < s) (hp : 0 < p) (hk : 0 < k) (hfl : 0 < fl)
    (hns : 0 < ns) (eths : ths = s / (s + p + k * ns / fl)) :
    fl * deriv (fun fl ↦ log (s / (s + p + k * ns / fl))) fl = 1 - ths * (s + p) / s := by
  subst eths
  have hder : HasDerivAt (fun fl ↦ log (s / (s + p + k * ns / fl))) _ fl :=
    ((hasDerivAt_const _ s).fun_div (((hasDerivAt_const _ (k * ns)).fun_div (hasDerivAt_id' _) (by positivity)).const_add (s + p)) (by positivity)).log (by positivity)
  rw [hder.deriv]
  field_simp
  ring

/-- At constant flux, the derivative of the logarithm of the steady coverage with respect to temperature is minus the relative shortfall from the plateau value, times ea/T². -/
theorem temperature_deriv_of_log_steady_coverage (s p fl ns T ea nu thT : ℝ) (hs : 0 < s) (hp : 0 < p) (hfl : 0 < fl) (hns : 0 < ns)
    (hT : 0 < T) (hea : 0 < ea) (hnu : 0 < nu)
    (ethT : thT = s / (s + p + nu * exp ((-ea) / T) * ns / fl)) :
    deriv (fun T ↦ log (s / (s + p + nu * exp ((-ea) / T) * ns / fl))) T = (-(1 - thT * (s + p) / s)) * ea / T ^ 2 := by
  subst ethT
  have hder : HasDerivAt (fun T ↦ log (s / (s + p + nu * exp ((-ea) / T) * ns / fl))) _ T :=
    ((hasDerivAt_const _ s).fun_div ((((((hasDerivAt_const _ (-ea)).fun_div (hasDerivAt_id' _) (by positivity)).exp.const_mul nu).mul_const ns).div_const fl).const_add (s + p)) (by positivity)).log (by positivity)
  rw [hder.deriv]
  field_simp
  ring

end HydrogenCoverageOfASurfaceUnder
